# Double occupancy of the Hubbard dimer's singlet ground state equals dE/dU at nonzero hopping

For real hopping $t\neq 0$ and real on-site interaction $U$ (repulsive when positive), let

$$H=\begin{pmatrix}0&-2t\\-2t&U\end{pmatrix},\qquad R=\sqrt{U^2+16t^2},\qquad E=\frac{U-R}{2}.$$

The model has two electrons on two equivalent sites. The basis is (covalent, ionic): the singlet with one electron on each site, and the symmetric combination of the two states with both electrons on one site. Every normalised ground state $\psi=(a,b)$ of $H$ has energy $E$ and double occupancy

$$d=|b|^2=\frac{dE}{dU}=\frac12\left(1-\frac UR\right).$$

This is at most $1/2$ exactly when $U\ge 0$, and it does not increase with $U$.

## Two routes to the double occupancy in a code

A program can read $d$ from the eigenvector or differentiate the ground-state energy with respect to $U$. For this two-site, two-electron model both routes have the closed form above as a reference value for an exact-diagonalisation or variational code. Here $d$ is the probability that one of the two sites is doubly occupied, which is the sum of the two equal single-site probabilities; a code that reports a per-site average should give $d/2$.

## From a completed square to the ionic weight

Squaring $E$ gives $4E^2=U^2-2UR+R^2$. Since $R^2=U^2+16t^2$, this is the secular equation

$$E^2=UE+4t^2.$$

Also $R>U$ because $t\ne0$, so $E<0$.

For a normalised state, $\langle H\rangle=-4t\,\mathrm{Re}(a^*b)+U|b|^2$. Expand the following square and replace $4t^2$ by $E^2-UE$:

$$\begin{aligned}|Ea+2tb|^2&=E^2|a|^2+4tE\,\mathrm{Re}(a^*b)+4t^2|b|^2\\&=-E\,(\langle H\rangle-E).\end{aligned}$$

As $-E>0$, the energy is at least $E$, with equality exactly when $Ea+2tb=0$. The normalised state $(2t,-E)/\sqrt{4t^2+E^2}$ satisfies this condition, so the minimum is $E$.

The condition is the first row of $H\psi=E\psi$. The second row follows from $E(-2ta+Ub)=4t^2b+UEb=E^2b$ after division by $E$.

Taking squared moduli, $4t^2|b|^2=E^2(1-|b|^2)$. The secular equation gives $E^2+4t^2=E(2E-U)=-ER$, hence

$$|b|^2=\frac{E^2}{E^2+4t^2}=-\frac ER=\frac12\left(1-\frac UR\right).$$

Since $dR/dU=U/R$, differentiating $E$ gives the same expression. Because $R>0$, it is at most $1/2$ exactly when $U\ge0$.

For monotonicity, take $U<V$ with ground states $\psi,\varphi$, hopping energies $K_\psi,K_\varphi$ and double occupancies $d_\psi,d_\varphi$. Using each as a trial state for the other Hamiltonian gives

$$K_\psi+Ud_\psi\le K_\varphi+Ud_\varphi,\qquad K_\varphi+Vd_\varphi\le K_\psi+Vd_\psi.$$

Adding them yields $(V-U)(d_\varphi-d_\psi)\le0$.

The same exchange of trial states applies to any finite Hermitian family $A+\lambda B$: the ground-state expectation value of $B$ does not increase with $\lambda$. The file below treats only the dimer.

## The dimer in Lean

```lean
import Mathlib

open Matrix

namespace HubbardDimerDoubleOccupancy

noncomputable section

/-- Singlet Hamiltonian of the Hubbard dimer in the basis (covalent, ionic),
with hopping `t` and on-site repulsion `U`. -/
def hamiltonian (t U : ℝ) : Matrix (Fin 2) (Fin 2) ℂ :=
  !![0, -2 * (t : ℂ); -2 * (t : ℂ), (U : ℂ)]

/-- Energy expectation value of the state with amplitudes `ψ`. -/
def energy (t U : ℝ) (ψ : Fin 2 → ℂ) : ℝ :=
  (star ψ ⬝ᵥ (hamiltonian t U *ᵥ ψ)).re

/-- Total probability of a state. -/
def totalProb (ψ : Fin 2 → ℂ) : ℝ :=
  Complex.normSq (ψ 0) + Complex.normSq (ψ 1)

/-- Double occupancy: the weight of the ionic configuration. -/
def doubleOccupancy (ψ : Fin 2 → ℂ) : ℝ :=
  Complex.normSq (ψ 1)

/-- A ground state is a normalised state of least energy among normalised states. -/
def IsGroundState (t U : ℝ) (ψ : Fin 2 → ℂ) : Prop :=
  totalProb ψ = 1 ∧ ∀ φ, totalProb φ = 1 → energy t U ψ ≤ energy t U φ

/-- The closed form `(U - √(U² + 16t²)) / 2` for the ground-state energy. -/
def groundEnergy (t U : ℝ) : ℝ :=
  (U - √(U ^ 2 + 16 * t ^ 2)) / 2

/-- Explicit amplitudes proportional to `2t` and `-E`, normalised when the hopping does not vanish.
-/
def groundState (t U : ℝ) : Fin 2 → ℂ :=
  ![((2 * t / √(4 * t ^ 2 + groundEnergy t U ^ 2) : ℝ) : ℂ),
    ((-groundEnergy t U / √(4 * t ^ 2 + groundEnergy t U ^ 2) : ℝ) : ℂ)]

/-- The energy is a hopping term between the two configurations plus `U` times
the double occupancy. -/
theorem energy_eq (t U : ℝ) (ψ : Fin 2 → ℂ) :
    energy t U ψ = -4 * t * ((ψ 0).re * (ψ 1).re + (ψ 0).im * (ψ 1).im)
      + U * doubleOccupancy ψ := by
  simp [energy, hamiltonian, doubleOccupancy, Matrix.mulVec, dotProduct,
    Fin.sum_univ_two, Complex.normSq_apply]
  ring

/-- The closed-form energy solves the secular equation, and it is negative when
the hopping does not vanish. -/
theorem groundEnergy_secular (t U : ℝ) :
    groundEnergy t U ^ 2 = U * groundEnergy t U + 4 * t ^ 2 ∧
      (t ≠ 0 → groundEnergy t U < 0) := by
  constructor
  · have hR : √(U ^ 2 + 16 * t ^ 2) ^ 2 = U ^ 2 + 16 * t ^ 2 :=
      Real.sq_sqrt (by positivity)
    unfold groundEnergy
    linear_combination (1 / 4) * hR
  · intro ht
    have hpos : 0 < 16 * t ^ 2 := by positivity
    have hlt : U < √(U ^ 2 + 16 * t ^ 2) := Real.lt_sqrt_of_sq_lt (by linarith)
    unfold groundEnergy
    linarith

/-- Completing the square: the excess of the energy over `E` times the total probability, multiplied
by `-E`, is the squared modulus of one combination of the amplitudes. -/
theorem energy_excess (t U : ℝ) (ψ : Fin 2 → ℂ) :
    Complex.normSq ((groundEnergy t U : ℂ) * ψ 0 + ((2 * t : ℝ) : ℂ) * ψ 1) =
      -groundEnergy t U * (energy t U ψ - groundEnergy t U * totalProb ψ) := by
  have hq := (groundEnergy_secular t U).1
  rw [energy_eq]
  simp only [totalProb, doubleOccupancy, Complex.normSq_apply, Complex.add_re,
    Complex.add_im, Complex.re_ofReal_mul, Complex.im_ofReal_mul]
  linear_combination (-((ψ 1).re * (ψ 1).re + (ψ 1).im * (ψ 1).im)) * hq

/-- For nonzero hopping, a normalised state whose amplitudes satisfy `E a + 2t b = 0` has energy `E`
and is a ground state. -/
theorem isGroundState_of_amplitudes {t U : ℝ} (ht : t ≠ 0) {ψ : Fin 2 → ℂ}
    (hn : totalProb ψ = 1)
    (h0 : (groundEnergy t U : ℂ) * ψ 0 + ((2 * t : ℝ) : ℂ) * ψ 1 = 0) :
    energy t U ψ = groundEnergy t U ∧ IsGroundState t U ψ := by
  have hE := (groundEnergy_secular t U).2 ht
  have he : energy t U ψ = groundEnergy t U := by
    have h := energy_excess t U ψ
    rw [h0, map_zero, hn, mul_one] at h
    rcases mul_eq_zero.mp h.symm with h | h <;> linarith
  refine ⟨he, hn, fun φ hφ => ?_⟩
  -- the square in `energy_excess` is nonnegative, so `E` is a lower bound
  rw [he]
  by_contra hlt
  have h := energy_excess t U φ
  rw [hφ, mul_one] at h
  have h1 := Complex.normSq_nonneg
    ((groundEnergy t U : ℂ) * φ 0 + ((2 * t : ℝ) : ℂ) * φ 1)
  have h2 := mul_pos (neg_pos.mpr hE) (sub_pos.mpr (not_le.mp hlt))
  nlinarith

/-- For nonzero hopping, the explicit state `groundState t U` has energy `E` and is a ground state.
-/
theorem groundState_witness {t : ℝ} (ht : t ≠ 0) (U : ℝ) :
    energy t U (groundState t U) = groundEnergy t U ∧
      IsGroundState t U (groundState t U) := by
  have hpos : 0 < 4 * t ^ 2 + groundEnergy t U ^ 2 := by positivity
  have hN := Real.sq_sqrt hpos.le
  apply isGroundState_of_amplitudes ht
  · simp only [totalProb, groundState, Matrix.cons_val_zero, Matrix.cons_val_one,
      Complex.normSq_ofReal]
    calc _ = (4 * t ^ 2 + groundEnergy t U ^ 2)
          / √(4 * t ^ 2 + groundEnergy t U ^ 2) ^ 2 := by ring
      _ = 1 := by rw [hN, div_self hpos.ne']
  · simp only [groundState, Matrix.cons_val_zero, Matrix.cons_val_one]
    push_cast
    ring

/-- For nonzero hopping, the ground states are exactly the normalised eigenvectors of the
Hamiltonian with eigenvalue `E`. -/
theorem isGroundState_iff {t : ℝ} (ht : t ≠ 0) (U : ℝ) (ψ : Fin 2 → ℂ) :
    IsGroundState t U ψ ↔
      totalProb ψ = 1 ∧ hamiltonian t U *ᵥ ψ = (groundEnergy t U : ℂ) • ψ := by
  have c0 : (hamiltonian t U *ᵥ ψ) 0 = -2 * (t : ℂ) * ψ 1 := by
    simp [hamiltonian, Matrix.mulVec, dotProduct, Fin.sum_univ_two]
  have c1 : (hamiltonian t U *ᵥ ψ) 1 = -2 * (t : ℂ) * ψ 0 + (U : ℂ) * ψ 1 := by
    simp [hamiltonian, Matrix.mulVec, dotProduct, Fin.sum_univ_two]
  constructor
  · rintro ⟨hn, hmin⟩
    obtain ⟨he, hg⟩ := groundState_witness ht U
    -- a minimiser has energy `E`, so the square in `energy_excess` vanishes
    have hle := hmin _ hg.1
    have hge := hg.2 ψ hn
    have heq : energy t U ψ = groundEnergy t U := by linarith
    have h := energy_excess t U ψ
    rw [heq, hn, mul_one, sub_self, mul_zero] at h
    have h0 := Complex.normSq_eq_zero.mp h
    push_cast at h0
    have hq : (groundEnergy t U : ℂ) ^ 2 = U * groundEnergy t U + 4 * (t : ℂ) ^ 2 := by
      exact_mod_cast (groundEnergy_secular t U).1
    have hE : (groundEnergy t U : ℂ) ≠ 0 := by
      exact_mod_cast ((groundEnergy_secular t U).2 ht).ne
    refine ⟨hn, funext (Fin.forall_fin_two.mpr ⟨?_, ?_⟩)⟩
    · rw [c0, Pi.smul_apply, smul_eq_mul]
      linear_combination -h0
    · rw [c1, Pi.smul_apply, smul_eq_mul]
      apply mul_left_cancel₀ hE
      linear_combination (-2 * (t : ℂ)) * h0 - ψ 1 * hq
  · rintro ⟨hn, hH⟩
    have h := congrFun hH 0
    rw [c0, Pi.smul_apply, smul_eq_mul] at h
    refine (isGroundState_of_amplitudes ht hn ?_).2
    push_cast
    linear_combination -h

/-- Hellmann-Feynman relation for the Hubbard dimer at nonzero hopping: the double occupancy of any
ground state is the derivative of `E` with respect to `U`, and equals `(1 - U / √(U² + 16t²)) / 2`.
-/
theorem doubleOccupancy_hellmann_feynman {t U : ℝ} (ht : t ≠ 0) {ψ : Fin 2 → ℂ}
    (hψ : IsGroundState t U ψ) :
    HasDerivAt (fun u => groundEnergy t u) (doubleOccupancy ψ) U ∧
      doubleOccupancy ψ = (1 - U / √(U ^ 2 + 16 * t ^ 2)) / 2 := by
  have hpos : 0 < U ^ 2 + 16 * t ^ 2 := by positivity
  have hR : 0 < √(U ^ 2 + 16 * t ^ 2) := Real.sqrt_pos.mpr hpos
  have hd : doubleOccupancy ψ = (1 - U / √(U ^ 2 + 16 * t ^ 2)) / 2 := by
    obtain ⟨hn, hH⟩ := (isGroundState_iff ht U ψ).mp hψ
    have h := congrFun hH 0
    have c0 : (hamiltonian t U *ᵥ ψ) 0 = -(((2 * t : ℝ) : ℂ) * ψ 1) := by
      simp [hamiltonian, Matrix.mulVec, dotProduct, Fin.sum_univ_two]
    -- the first eigenvalue equation fixes the ratio of the two weights
    rw [c0, Pi.smul_apply, smul_eq_mul] at h
    have h2 := congrArg Complex.normSq h
    rw [Complex.normSq_neg, Complex.normSq_mul, Complex.normSq_mul,
      Complex.normSq_ofReal, Complex.normSq_ofReal] at h2
    have hq := (groundEnergy_secular t U).1
    have hE := ((groundEnergy_secular t U).2 ht).ne
    have hRE : √(U ^ 2 + 16 * t ^ 2) = U - 2 * groundEnergy t U := by
      unfold groundEnergy
      ring
    unfold totalProb at hn
    unfold doubleOccupancy
    have hRd : √(U ^ 2 + 16 * t ^ 2) * Complex.normSq (ψ 1) = -groundEnergy t U := by
      apply mul_left_cancel₀ hE
      rw [hRE]
      linear_combination -(groundEnergy t U ^ 2) * hn - h2 - Complex.normSq (ψ 1) * hq
    have hdiv : U / √(U ^ 2 + 16 * t ^ 2) * √(U ^ 2 + 16 * t ^ 2) = U :=
      div_mul_cancel₀ U hR.ne'
    apply mul_left_cancel₀ hR.ne'
    linear_combination hRd + (1 / 2) * hdiv + (1 / 2) * hRE * (-1)
  refine ⟨?_, hd⟩
  -- differentiate the closed form
  rw [hd]
  have h1 : HasDerivAt (fun u : ℝ => u ^ 2 + 16 * t ^ 2) (2 * U) U :=
    ((hasDerivAt_pow 2 U).add_const (16 * t ^ 2)).congr_deriv (by norm_num)
  have h3 := ((hasDerivAt_id' U).fun_sub (h1.sqrt hpos.ne')).div_const 2
  unfold groundEnergy
  exact h3.congr_deriv (by rw [mul_div_mul_left U _ two_ne_zero])

/-- For nonzero hopping, the double occupancy of a ground state is at most one half exactly when the
on-site interaction is not attractive. -/
theorem doubleOccupancy_le_half_iff {t U : ℝ} (ht : t ≠ 0) {ψ : Fin 2 → ℂ}
    (hψ : IsGroundState t U ψ) : doubleOccupancy ψ ≤ 1 / 2 ↔ 0 ≤ U := by
  have hR : 0 < √(U ^ 2 + 16 * t ^ 2) := Real.sqrt_pos.mpr (by positivity)
  rw [(doubleOccupancy_hellmann_feynman ht hψ).2]
  constructor
  · intro h
    by_contra hU
    have := div_neg_of_neg_of_pos (not_le.mp hU) hR
    linarith
  · intro hU
    have := div_nonneg hU hR.le
    linarith

/-- At fixed hopping, the double occupancy of the ground state does not increase
when the on-site interaction is raised. -/
theorem doubleOccupancy_antitone {t U V : ℝ} (hUV : U < V) {ψ φ : Fin 2 → ℂ}
    (hψ : IsGroundState t U ψ) (hφ : IsGroundState t V φ) :
    doubleOccupancy φ ≤ doubleOccupancy ψ := by
  -- each ground state serves as a trial state for the other Hamiltonian
  have h1 := hψ.2 φ hφ.1
  have h2 := hφ.2 ψ hψ.1
  rw [energy_eq, energy_eq] at h1 h2
  by_contra h
  have h3 := mul_pos (sub_pos.mpr hUV) (sub_pos.mpr (not_le.mp h))
  nlinarith

end

end HubbardDimerDoubleOccupancy
```

```lean
#print axioms HubbardDimerDoubleOccupancy.doubleOccupancy_hellmann_feynman
#print axioms HubbardDimerDoubleOccupancy.doubleOccupancy_le_half_iff
#print axioms HubbardDimerDoubleOccupancy.doubleOccupancy_antitone
```

```
'HubbardDimerDoubleOccupancy.doubleOccupancy_hellmann_feynman' depends on axioms: [propext, Classical.choice, Quot.sound]
'HubbardDimerDoubleOccupancy.doubleOccupancy_le_half_iff' depends on axioms: [propext, Classical.choice, Quot.sound]
'HubbardDimerDoubleOccupancy.doubleOccupancy_antitone' depends on axioms: [propext, Classical.choice, Quot.sound]
```

## Ground states as minimisers, and the reach of the theorems

A state is a function `Fin 2 → ℂ`, with `ψ 0` $=a$ and `ψ 1` $=b$. `IsGroundState` means normalised and of least `energy` among normalised states; `isGroundState_iff` proves that these are exactly the normalised eigenvectors with eigenvalue $E$. The results therefore hold for any global phase the eigensolver returns.

`energy_excess` is the completed square, where `linear_combination` checks the algebra using `groundEnergy_secular`. `isGroundState_of_amplitudes` turns it into a lower bound, and `groundState_witness` shows that the bound is reached.

In `doubleOccupancy_hellmann_feynman`, the first eigenvalue equation and normalisation fix the weight. `HasDerivAt` then states that $E$ is differentiable at $U$ with that weight as its derivative, obtained by differentiating the closed form. This is the Hellmann-Feynman relation for one matrix family, not for a general Hamiltonian.

`doubleOccupancy_le_half_iff` settles the comparison with $1/2$. `doubleOccupancy_antitone` is the trial-state exchange and needs no condition on $t$. The other ground-state results assume $t\neq0$. The derivative relation and the comparison with $1/2$ fail at $t=U=0$, where every normalised state is a ground state and $E$ has a kink in $U$.

The $2\times2$ matrix is the starting point; its reduction from the two-site Fock space is not derived, and the triplet and the antisymmetric ionic singlet are absent. Arithmetic is exact, so rounding and finite-difference errors are not bounded. For $U\gg|t|$, evaluating $1-U/R$ directly in floating point loses digits by cancellation.
